import Mathlib

/-!
# Arc radius and liner heights on a conformally coated scalloped wall

The section of a via wall is an endless row of identical circular arcs, hollowed into the substrate and meeting in sharp cusps. The pitch ps is the distance between neighbouring cusps, and ss is the peak-to-valley depth of each bare arc, with 0 < ss ≤ ps/2 in the model. A perfectly conformal liner of thickness hs fills all points of the opening within hs of the substrate. Heights are measured from the line of cusps into the opening. Write R for (ps²/4 + ss²)/(2·ss), the radius of an arc, whose centre lies at height R − ss. Growth from the valley bottom reaches height hs − ss. For hs ≥ ps/2, the circles of radius hs about neighbouring cusps meet at height √(hs² − ps²/4). The theorems are algebraic identities assuming only that the lengths ps, ss and hs are positive.
-/

open Real

namespace ArcRadiusAndLinerHeightsOn

/-- The radius R = (ps²/4 + ss²)/(2·ss) satisfies ps²/4 + (R − ss)² = R², the condition that the circle of radius R centred a distance R above the valley passes through the cusps. -/
theorem scallop_radius_satisfies_pythagoras (ps ss : ℝ) (hps : 0 < ps) (hss : 0 < ss) :
    ps ^ 2 / 4 + ((ps ^ 2 / 4 + ss ^ 2) / (2 * ss) - ss) ^ 2 = ((ps ^ 2 / 4 + ss ^ 2) / (2 * ss)) ^ 2 := by
  field_simp
  ring

/-- The height R − ss of the arc's centre above the line of cusps equals (ps²/4 − ss²)/(2·ss). -/
theorem arc_centre_height_from_pitch_and_depth (ps ss : ℝ) (hps : 0 < ps) (hss : 0 < ss) :
    (ps ^ 2 / 4 + ss ^ 2) / (2 * ss) - ss = (ps ^ 2 / 4 - ss ^ 2) / (2 * ss) := by
  field_simp
  ring

/-- The square of the height hs − ss reached by growth from the valley, minus hs² − ps²/4, equals 2·ss·(R − hs). For hs ≥ ps/2, the subtracted term is the squared height at which the circles about neighbouring cusps meet. -/
theorem valley_and_cusp_circle_squared_height_difference (ps ss hs : ℝ) (hps : 0 < ps) (hss : 0 < ss) (hhs : 0 < hs) :
    (hs - ss) ^ 2 - (hs ^ 2 - ps ^ 2 / 4) = 2 * ss * ((ps ^ 2 / 4 + ss ^ 2) / (2 * ss) - hs) := by
  field_simp
  ring

end ArcRadiusAndLinerHeightsOn
